import Mathlib

/-!
# Oxidant flux through the oxide on silicon nitride with a finite interface reaction rate

Ozone oxidises silicon nitride beneath a planar oxide film of thickness x. The oxidant has a constant concentration Cs just inside the outer oxide surface and diffuses through the oxide with diffusion coefficient Dd. At the nitride, where its concentration is Cᵢ, it is consumed by a first-order reaction with rate constant kk, a velocity. The flow is assumed quasi-steady, so the diffusive flux Dd·(Cs − Cᵢ)/x equals the consumption per unit area and time, kk·Cᵢ. In the theorems Cᵢ appears written out as Cs/(1 + kk·x/Dd). The ratio Dd/kk is a length, denoted ℓ. The oxide growth rate is kk·Cᵢ divided by the number of oxidant particles used per volume of oxide formed. The quantities x, Dd, kk and Cs are positive real numbers.
-/

open Real

namespace OxidantFluxThroughTheOxideOn

/-- With the interface concentration Cᵢ = Cs/(1 + kk·x/Dd), the diffusive flux of oxidant through the oxide, Dd·(Cs − Cᵢ)/x, equals the rate kk·Cᵢ at which it is consumed per unit area at the nitride. -/
theorem interface_concentration_balances_diffusion_and_reaction (x Dd kk Cs : ℝ) (hx : 0 < x) (hDd : 0 < Dd) (hkk : 0 < kk) (hCs : 0 < Cs) :
    Dd * (Cs - Cs / (1 + kk * x / Dd)) / x = kk * Cs / (1 + kk * x / Dd) := by
  field_simp
  ring

/-- At the interface concentration Cᵢ = Cs/(1 + kk·x/Dd), the consumption rate per unit area kk·Cᵢ equals Dd·Cs/(x + ℓ) with ℓ = Dd/kk. This is the diffusive flux for a concentration drop Cs across an oxide thicker by ℓ. -/
theorem reaction_flux_eq_diffusion_flux_with_added_length (x Dd kk Cs : ℝ) (hx : 0 < x) (hDd : 0 < Dd) (hkk : 0 < kk) (hCs : 0 < Cs) :
    kk * Cs / (1 + kk * x / Dd) = Dd * Cs / (x + Dd / kk) := by
  field_simp
  ring

end OxidantFluxThroughTheOxideOn
